import Mathlib

/-!
# Vacancy-mediated tracer diffusion in the diamond lattice: steps toward the correlation factor

A tracer in a diamond lattice (cube edge av, bond length √3·av/4) moves by exchanges with dilute, unbound vacancies. A vacancy jumps to each of four neighbours at rate wv and is removed at ep times its total jump rate; sv = 1/(1+ep) is its probability of jumping before removal. Gz, Gone and Gtwo are its mean numbers of visits to its starting site (start included), a given first neighbour and a given second neighbour. In the Fourier integral for Gz, q is the dimensionless wave-vector distance from a point where the denominator vanishes for ep = 0.

These results are taken as given: the mean cosine between successive tracer jumps is t = −(sv/4)(Gz−Gtwo); the correlation factor is f = (1+t)/(1−t); one permanent vacancy in a periodic, tetrahedrally symmetric cell of Nv sites gives t = −(1−2/Nv)/3.
-/

open Real

namespace VacancyMediatedTracerDiffusionInThe

/-- The vacancy diffusivity, one sixth of the total jump rate 4·wv times the squared bond length, equals wv·av²/8. -/
theorem vacancy_diffusivity_in_terms_of_cube_edge (av wv : ℝ) (hav : 0 < av) (hwv : 0 < wv) :
    4 * wv * (√3 * av / 4) ^ 2 / 6 = wv * av ^ 2 / 8 := by
  field_simp
  rw [Real.sq_sqrt (by positivity)]
  ring

/-- If the visit numbers obey Gz = 1 + sv·Gone and Gone = (sv/4)(Gz + 3·Gtwo), the mean cosine −(sv/4)(Gz − Gtwo) equals −(1 − (1 − sv²)·Gz)/(3·sv). -/
theorem mean_cosine_from_visits_to_starting_site (sv Gz Gone Gtwo : ℝ) (hsv : 0 < sv) (hGz : 0 < Gz) (eGone : Gone = (Gz - 1) / sv)
    (eGtwo : Gtwo = (4 * Gone / sv - Gz) / 3) :
    (-(sv / 4)) * (Gz - Gtwo) = (-(1 - (1 - sv ^ 2) * Gz)) / (3 * sv) := by
  subst eGtwo eGone
  field_simp
  ring

/-- The radial integrand q²/(2·ep + q²/4) − 4 for the leading change of Gz at long vacancy lifetime equals −32·ep/(8·ep + q²). -/
theorem lifetime_correction_integrand_as_single_fraction (ep q : ℝ) (hep : 0 < ep) (hq : 0 < q) :
    q ^ 2 / (2 * ep + q ^ 2 / 4) - 4 = (-32) * ep / (8 * ep + q ^ 2) := by
  field_simp
  ring

/-- With the mean cosine t = −(1 − 2/Nv)/3 of a periodic cell of Nv sites, the correlation factor (1 + t)/(1 − t) equals (Nv + 1)/(2·Nv − 1). -/
theorem correlation_factor_in_periodic_cell (Nv : ℝ) (hNv : 0 < Nv) (hne : 1 + (1 - 2 / Nv) / 3 ≠ 0) (hne1 : 2 * Nv - 1 ≠ 0) :
    (1 - (1 - 2 / Nv) / 3) / (1 + (1 - 2 / Nv) / 3) = (Nv + 1) / (2 * Nv - 1) := by
  grind

/-- The relative excess of the cell's correlation factor (Nv + 1)/(2·Nv − 1) over 1/2 is 3/(2·Nv − 1). -/
theorem relative_excess_of_cell_factor_over_one_half (Nv : ℝ) (hNv : 0 < Nv) (hne : 2 * Nv - 1 ≠ 0) :
    2 * (Nv + 1) / (2 * Nv - 1) - 1 = 3 / (2 * Nv - 1) := by
  field_simp
  ring

end VacancyMediatedTracerDiffusionInThe
